import Mathlib

/-!
# Capillary load and bending modulus of wet silicon fins

Identical silicon fins stand in a row, with liquid filling the gaps up to the tips. The fins lean alternately, so that gaps narrow and widen in turn. The suction in a gap is taken as 2 g0 cos(α)/s, where s is the opening at the tips and α the angle between meniscus and vertical at the wall. Here g0 is the surface tension, d0 the opening between upright fins, th the contact angle measured through the liquid, v the tip deflection of a fin towards its narrowing gap, and m0 the ratio of the tip's lean angle to v.

For the stiffness, the fins run along [110] on a (001) surface, with no strain along their length and no stress across their thickness. c1, c2 and c4 are the elastic constants C₁₁, C₁₂ and C₄₄. Per unit strain along the height, en is the strain across the thickness and szz the stress along the height.
-/

open Real

namespace CapillaryLoadAndBendingModulusOf

/-- For alternately leaning fins, the derivative of the net capillary load per unit wall area with respect to tip deflection, taken at the upright position, is 8 g0 cos(th)/d0² + 4 g0 sin(th) m0/d0. -/
theorem deriv_net_capillary_load_at_upright (g0 d0 m0 th : ℝ) (hg0 : 0 < g0) (hd0 : 0 < d0) (hm0 : 0 < m0) (hth : 0 < th)
    (hne : d0 - 2 * 0 ≠ 0) (hne1 : d0 + 2 * 0 ≠ 0) :
    deriv (fun v ↦ 2 * g0 * cos (th - m0 * v) / (d0 - 2 * v) - 2 * g0 * cos (th + m0 * v) / (d0 + 2 * v)) 0 = 8 * g0 * cos th / d0 ^ 2 + 4 * g0 * sin th * m0 / d0 := by
  have hder : HasDerivAt (fun v ↦ 2 * g0 * cos (th - m0 * v) / (d0 - 2 * v) - 2 * g0 * cos (th + m0 * v) / (d0 + 2 * v)) _ 0 :=
    (((((hasDerivAt_id' _).const_mul m0).const_sub th).cos.const_mul (2 * g0)).fun_div (((hasDerivAt_id' _).const_mul 2).const_sub d0) (by positivity)).fun_sub (((((hasDerivAt_id' _).const_mul m0).const_add th).cos.const_mul (2 * g0)).fun_div (((hasDerivAt_id' _).const_mul 2).const_add d0) (by positivity))
  rw [hder.deriv]
  field_simp
  ring

/-- With the strain across the thickness equal to −2C₁₂/(C₁₁ + C₁₂ + 2C₄₄) per unit strain along the height, the ratio of stress to strain along the height is C₁₁ − 2C₁₂²/(C₁₁ + C₁₂ + 2C₄₄). -/
theorem fin_bending_modulus_from_cubic_constants (c1 c2 c4 en szz : ℝ) (hc1 : 0 < c1) (hc2 : 0 < c2) (hc4 : 0 < c4)
    (een : en = (-2) * c2 / (c1 + c2 + 2 * c4)) (eszz : szz = c1 + c2 * en) :
    szz = c1 - 2 * c2 ^ 2 / (c1 + c2 + 2 * c4) := by
  subst eszz een
  ring

end CapillaryLoadAndBendingModulusOf
